import Mathlib

/-!
# Hydrogen coverage and hydrogen-limited growth of silicon from silanes

Silicon grows from a hydride with b hydrogen atoms per molecule. The surface has N hydrogen sites per area, paired, with occupied fraction θ. Molecules arrive with constant flux F and react with probability s on meeting n empty pairs, leaving all their atoms behind. Hydrogen leaves only as H₂, at kNθ atoms per area and time. With lam = bFs/(kN) and t the time multiplied by the desorption constant k, the hydrogen balance is dθ/dt = lam·(1−θ)ⁿ − θ.

In a variant for silanes SiₐH₂ₐ₊₂ with a ≥ 2 silicon atoms, a fraction f of the reactions returns one SiH₄ molecule to the gas. On average, a reaction then leaves a−f silicon and 2a+2−4f hydrogen atoms. Their ratio is the hydrogen-limited growth rate (silicon atoms per area and time at saturation) in units of kN.
-/

open Real

namespace HydrogenCoverageAndHydrogenLimitedGrowth

/-- For adsorption on one empty pair (n = 1) and lam > 0, the coverage θ(t) = lam/(1+lam)·(1 − exp(−(1+lam)t)) satisfies the hydrogen balance dθ/dt = lam·(1−θ) − θ at every t > 0. -/
theorem coverage_transient_solves_one_pair_balance (lam t : ℝ) (hlam : 0 < lam) (ht : 0 < t) :
    deriv (fun t ↦ lam / (1 + lam) * (1 - exp ((-(1 + lam)) * t))) t = lam * (1 - lam / (1 + lam) * (1 - exp ((-(1 + lam)) * t))) - lam / (1 + lam) * (1 - exp ((-(1 + lam)) * t)) := by
  have hder : HasDerivAt (fun t ↦ lam / (1 + lam) * (1 - exp ((-(1 + lam)) * t))) _ t :=
    (((hasDerivAt_id' _).const_mul (-(1 + lam))).exp.const_sub 1).const_mul (lam / (1 + lam))
  rw [hder.deriv]
  field_simp
  ring

/-- For lam > 0, the steady empty fraction for n = 2, (√(1+4·lam) − 1)/(2·lam), equals 2/(1 + √(1+4·lam)). -/
theorem two_pair_empty_fraction_rationalised (lam : ℝ) (hlam : 0 < lam) :
    (√(1 + 4 * lam) - 1) / (2 * lam) = 2 / (1 + √(1 + 4 * lam)) := by
  grind

/-- For adsorption on two empty pairs (n = 2) and lam > 0, the coverage θ = 1 − 2/(1 + √(1+4·lam)) satisfies the steady hydrogen balance lam·(1−θ)² = θ. -/
theorem two_pair_coverage_satisfies_steady_balance (lam : ℝ) (hlam : 0 < lam) :
    lam * (2 / (1 + √(1 + 4 * lam))) ^ 2 = 1 - 2 / (1 + √(1 + 4 * lam)) := by
  grind

/-- For positive a and f with 2a+2−4f ≠ 0, the hydrogen-limited rate in units of kN, (a−f)/(2a+2−4f), has derivative (2a−2)/(2a+2−4f)² with respect to the return fraction f. -/
theorem saturation_rate_deriv_in_return_fraction (a f : ℝ) (ha : 0 < a) (hf : 0 < f) (hne : 2 * a + 2 - 4 * f ≠ 0)
    (hne1 : (2 * a + 2 - 4 * f) ^ 2 ≠ 0) :
    deriv (fun f ↦ (a - f) / (2 * a + 2 - 4 * f)) f = (2 * a - 2) / (2 * a + 2 - 4 * f) ^ 2 := by
  have hder : HasDerivAt (fun f ↦ (a - f) / (2 * a + 2 - 4 * f)) _ f :=
    ((hasDerivAt_id' _).const_sub a).fun_div (((hasDerivAt_id' _).const_mul 4).const_sub (2 * a + 2)) hne
  rw [hder.deriv]
  ring

/-- When every reaction returns one SiH₄ molecule (f = 1), the hydrogen-limited rate in units of kN equals 1/2 for any positive chain length a ≠ 1. -/
theorem saturation_rate_eq_half_at_full_return (a : ℝ) (ha : 0 < a) (hne : 2 * a + 2 - 4 * 1 ≠ 0) :
    (a - 1) / (2 * a + 2 - 4 * 1) = 1 / 2 := by
  grind

end HydrogenCoverageAndHydrogenLimitedGrowth
